import Mathlib

/-!
# Boundary slopes of the overpotential in a porous lithium-cell anode

A porous anode of thickness l is charged by lithium insertion with the current Jc per unit area of the electrode face. The coordinate x runs from the separator (x = 0) to the current collector (x = l). k is the effective ionic conductivity of the electrolyte-filled pores, a the internal interface area per unit electrode volume, and r the charge-transfer resistance times the interface area.

The coefficients and the equilibrium potential are uniform, the electrolyte obeys Ohm's law, the solid is an equipotential, and the insertion kinetics is linear. Insertion carries all of the interface current. The overpotential, which is the local electrode potential minus its equilibrium value, then has the profile η(x) = −Jc/(k·m) · cosh(m·(l − x))/sinh(m·l) with m = √(a/(k·r)). The theorems concern the derivative of this profile with respect to x.
-/

open Real

namespace BoundarySlopesOfTheOverpotentialIn

/-- At the separator, the slope of the overpotential profile equals the charging current density divided by the effective pore conductivity. -/
theorem overpotential_slope_at_separator (l k a r Jc : ℝ) (hl : 0 < l) (hk : 0 < k) (ha : 0 < a) (hr : 0 < r) (hJc : 0 < Jc) :
    deriv (fun x ↦ (-Jc) / (k * √(a / (k * r))) * cosh (√(a / (k * r)) * (l - x)) / sinh (√(a / (k * r)) * l)) 0 = Jc / k := by
  have hder : HasDerivAt (fun x ↦ (-Jc) / (k * √(a / (k * r))) * cosh (√(a / (k * r)) * (l - x)) / sinh (√(a / (k * r)) * l)) _ 0 :=
    ((((hasDerivAt_id' _).const_sub l).const_mul (√(a / (k * r)))).cosh.const_mul ((-Jc) / (k * √(a / (k * r))))).div_const (sinh (√(a / (k * r)) * l))
  rw [hder.deriv]
  field_simp
  ring

/-- At the current collector, the slope of the overpotential profile is zero. -/
theorem overpotential_slope_at_collector_eq_zero (l k a r Jc : ℝ) (hl : 0 < l) (hk : 0 < k) (ha : 0 < a) (hr : 0 < r) (hJc : 0 < Jc) :
    deriv (fun x ↦ (-Jc) / (k * √(a / (k * r))) * cosh (√(a / (k * r)) * (l - x)) / sinh (√(a / (k * r)) * l)) l = 0 := by
  have hder : HasDerivAt (fun x ↦ (-Jc) / (k * √(a / (k * r))) * cosh (√(a / (k * r)) * (l - x)) / sinh (√(a / (k * r)) * l)) _ l :=
    ((((hasDerivAt_id' _).const_sub l).const_mul (√(a / (k * r)))).cosh.const_mul ((-Jc) / (k * √(a / (k * r))))).div_const (sinh (√(a / (k * r)) * l))
  rw [hder.deriv]
  norm_num

end BoundarySlopesOfTheOverpotentialIn
